import Mathlib

/-!
# Relativistic correction to the criterion for classical axial channelling

A positive particle of mass M approaches a straight, static atomic string at the critical angle ψ₁, turning back where the string-averaged potential energy equals V. Longitudinal momentum is conserved; spin, radiation and energy loss are neglected. T > V is the incident kinetic energy, m = Mc² the rest energy, and t = 1/(Mc²) the expansion variable.

The energy–momentum relation gives c²p² = (m+T)² − m² for the incident momentum p, and c²p⊥² = (m+T)² − (m+T−V)² for its transverse part p⊥ = p sin ψ₁. The Newtonian values are 2mT and 2mV, respectively. These expressions are taken as premises.

Classical motion requires κ = a·p⊥/ħ ≫ 1, where a is the speed-independent screening length. The Newtonian value of κ is κ₀, and η = (T − V/2)/m.
-/

open Real

namespace RelativisticCorrectionToTheCriterionFor

/-- The relativistic squared transverse momentum divided by its Newtonian value, which is (κ/κ₀)², equals 1 + η with η = (T − V/2)/m. -/
theorem transverse_momentum_sq_ratio_eq_one_add_eta (T V m : ℝ) (hT : 0 < T) (hV : 0 < V) (hm : 0 < m) :
    ((m + T) ^ 2 - (m + T - V) ^ 2) / (2 * m * V) = 1 + (T - V / 2) / m := by
  field_simp
  ring

/-- The ratio √(1 + tT/2) of relativistic to Newtonian momentum has derivative T/4 with respect to t = 1/(Mc²) at t = 0. -/
theorem momentum_ratio_first_order_coefficient (T : ℝ) (hT : 0 < T) :
    deriv (fun t ↦ √(1 + t * T / 2)) 0 = T / 4 := by
  have hder : HasDerivAt (fun t ↦ √(1 + t * T / 2)) _ 0 :=
    ((((hasDerivAt_id' _).mul_const T).div_const 2).const_add 1).sqrt (by positivity)
  rw [hder.deriv]
  simp
  ring

/-- The ratio p⊥²/p² = sin²ψ₁ equals the Newtonian value V/T times the factor (2m + 2T − V)/(2m + T). -/
theorem relativistic_critical_angle_sin_sq (T V m : ℝ) (hT : 0 < T) (hV : 0 < V) (hm : 0 < m) (hne : (m + T) ^ 2 - m ^ 2 ≠ 0) :
    ((m + T) ^ 2 - (m + T - V) ^ 2) / ((m + T) ^ 2 - m ^ 2) = V / T * (2 * m + 2 * T - V) / (2 * m + T) := by
  field_simp
  ring

/-- The coefficients of 1/(Mc²) in the relative corrections to p and to sin ψ₁, taken as T/4 and (T − V)/4, add up to (T − V/2)/2, the coefficient of 1/(Mc²) in η/2. -/
theorem momentum_and_angle_coefficients_sum_to_half_eta_coefficient (T V : ℝ) (hT : 0 < T) (hV : 0 < V) :
    T / 4 + (T - V) / 4 = (T - V / 2) / 2 := by
  ring

end RelativisticCorrectionToTheCriterionFor
